import Mathlib

/-!
# Bridging of metal caps by pairs of stray nuclei: two steps for the mean pair count

Metal caps on two parallel lines, separated by a gap of width ss, and stray nuclei, Poisson-distributed in the gap, grow isotropically by the same thickness h. Two bodies touch when their seeds are at most the reach 2h apart. For ss/4 ≤ h < ss/2, bs = ss − 2h is the width of each outer zone, where a nucleus touches only the nearer cap; the reach is ss − bs. A touching pair of nuclei from opposite zones shorts the lines. Their separation measured perpendicular to the lines is ξ = ss − 2·bs + bs·t, with dimensionless t from 0 to 1. Ignoring line ends, the mean number of such pairs is proportional to the integral over t of t·√(1 − t)·√R, where R = bs⁵·(2·ss − (3 − t)·bs).
-/

open Real

namespace BridgingOfMetalCapsByPairs

/-- The square of the reach ss − bs minus the square of the pair's separation across the gap, ss − 2·bs + bs·t, equals bs·(1 − t)·(2·ss − (3 − t)·bs). -/
theorem reach_sq_sub_separation_sq_factorization (t bs ss : ℝ) (ht : 0 < t) (hbs : 0 < bs) (hss : 0 < ss) :
    (ss - bs) ^ 2 - (ss - 2 * bs + bs * t) ^ 2 = bs * (1 - t) * (2 * ss - (3 - t) * bs) := by
  ring

/-- At fixed gap width ss and fixed t, the derivative of the radicand R = bs⁵·(2·ss − (3 − t)·bs) of the pair-count integral with respect to the outer-zone width bs is bs⁴·(10·ss − 6·(3 − t)·bs). -/
theorem pair_count_radicand_deriv_zone_width (t bs ss : ℝ) (ht : 0 < t) (hbs : 0 < bs) (hss : 0 < ss) :
    deriv (fun bs ↦ bs ^ 5 * (2 * ss - (3 - t) * bs)) bs = bs ^ 4 * (10 * ss - 6 * (3 - t) * bs) := by
  have hder : HasDerivAt (fun bs ↦ bs ^ 5 * (2 * ss - (3 - t) * bs)) _ bs :=
    ((hasDerivAt_id' _).fun_pow 5).fun_mul (((hasDerivAt_id' _).const_mul (3 - t)).const_sub (2 * ss))
  rw [hder.deriv]
  ring

end BridgingOfMetalCapsByPairs
